import Mathlib

/-!
# Arrhenius decomposition in a gas parcel heated at a constant rate

A closed gas parcel of uniform temperature carries a precursor, such as SiHCl₃, that decomposes by an irreversible first-order reaction. At temperature T the rate constant is k = a·exp(−q/T). Here a is the constant Arrhenius prefactor, and q = E/R is the constant molar activation energy divided by the gas constant. The temperature rises as T = Ti + h·t, where Ti is the starting temperature, h the constant heating rate and t the time.

The precursor's loss rate, k times the amount left, is governed by two competing terms: the relative growth rate of k due to heating, h·q/T², and the relative consumption rate, k. Their ratio is φ = k·T²/(h·q). The symbol Tm denotes an arbitrary temperature, the variable with respect to which ln φ is differentiated. The quantities Ti, t, h, a, q and Tm are all positive.
-/

open Real

namespace ArrheniusDecompositionInAGasParcel

/-- At temperature T = Ti + h·t, the time derivative of the Arrhenius rate constant equals h·q/T² times the rate constant. -/
theorem rate_constant_time_derivative_under_linear_heating (Ti t h a q : ℝ) (hTi : 0 < Ti) (ht : 0 < t) (hh : 0 < h) (ha : 0 < a) (hq : 0 < q) :
    deriv (fun t ↦ a * exp ((-q) / (Ti + h * t))) t = h * q / (Ti + h * t) ^ 2 * a * exp ((-q) / (Ti + h * t)) := by
  have hder : HasDerivAt (fun t ↦ a * exp ((-q) / (Ti + h * t))) _ t :=
    ((hasDerivAt_const _ (-q)).fun_div (((hasDerivAt_id' _).const_mul h).const_add Ti) (by positivity)).exp.const_mul a
  rw [hder.deriv]
  ring

/-- For the ratio φ of the relative consumption rate to the relative growth rate of the rate constant, the derivative of ln φ with respect to the temperature Tm equals q/Tm² + 2/Tm. -/
theorem log_consumption_to_growth_ratio_temperature_derivative (Tm h a q : ℝ) (hTm : 0 < Tm) (hh : 0 < h) (ha : 0 < a) (hq : 0 < q) :
    deriv (fun Tm ↦ log (a * exp ((-q) / Tm) * Tm ^ 2 / (h * q))) Tm = q / Tm ^ 2 + 2 / Tm := by
  have hder : HasDerivAt (fun Tm ↦ log (a * exp ((-q) / Tm) * Tm ^ 2 / (h * q))) _ Tm :=
    (((((hasDerivAt_const _ (-q)).fun_div (hasDerivAt_id' _) (by positivity)).exp.const_mul a).fun_mul ((hasDerivAt_id' _).fun_pow 2)).div_const (h * q)).log (by positivity)
  rw [hder.deriv]
  field_simp
  ring

end ArrheniusDecompositionInAGasParcel
